import Mathlib

/-!
# Electron and hole gains of an avalanche layer split into two halves

A uniform avalanche multiplication layer of width w is cut into two identical halves. The field is uniform, carriers do not recombine, and ionisation depends only on the local field. One electron entering a half creates on average a electron–hole pairs there, one hole b pairs, further ionisation inside that half included. Feedback between the halves gives the layer the electron gain (1 + a)²/(1 − ab) and the hole gain (1 + b)²/(1 − ab).

In the continuous model, A and B are the mean numbers of pairs created per unit path by one electron and by one hole, and q = exp(−(A − B)w/2). This model's gains for pure electron and pure hole injection are MnC and MpC for the full width; its values of a and b for one half are aC and bC.
-/

open Real

namespace ElectronAndHoleGainsOfAn

/-- The electron gain of the two halves minus one equals a(2 + a + b)/(1 − ab). -/
theorem electron_excess_gain_of_two_halves (a b : ℝ) (ha : 0 < a) (hb : 0 < b) (hne : 1 - a * b ≠ 0) :
    (1 + a) ^ 2 / (1 - a * b) - 1 = a * (2 + a + b) / (1 - a * b) := by
  field_simp
  ring

/-- The hole gain of the two halves minus one equals b(2 + a + b)/(1 − ab). -/
theorem hole_excess_gain_of_two_halves (a b : ℝ) (ha : 0 < a) (hb : 0 < b) (hne : 1 - a * b ≠ 0) :
    (1 + b) ^ 2 / (1 - a * b) - 1 = b * (2 + a + b) / (1 - a * b) := by
  grind

/-- With the continuous model's pair numbers for one half, the feedback denominator 1 − aC·bC equals (A − B)(Aq² − B)/(Aq − B)². -/
theorem feedback_denominator_from_continuous_model (A B w q aC bC : ℝ) (hA : 0 < A) (hB : 0 < B) (hw : 0 < w) (hne : A * q - B ≠ 0)
    (hne1 : (A * q - B) ^ 2 ≠ 0) (eq : q = exp ((-(A - B)) * w / 2))
    (eaC : aC = (A - B) / (A * q - B) - 1) (ebC : bC = (A - B) * q / (A * q - B) - 1) :
    1 - aC * bC = (A - B) * (A * q ^ 2 - B) / (A * q - B) ^ 2 := by
  subst ebC eaC eq
  grind

/-- With the continuous model's pair numbers for each half, the two-half formula for the electron gain gives the continuous model's electron gain for the full width. -/
theorem two_half_electron_gain_eq_continuous_gain (A B w q MnC aC bC : ℝ) (hA : 0 < A) (hB : 0 < B) (hw : 0 < w) (hne : A * q ^ 2 - B ≠ 0)
    (hne1 : A * q - B ≠ 0) (hne2 : 1 - aC * bC ≠ 0) (eq : q = exp ((-(A - B)) * w / 2))
    (eMnC : MnC = (A - B) / (A * q ^ 2 - B)) (eaC : aC = (A - B) / (A * q - B) - 1)
    (ebC : bC = (A - B) * q / (A * q - B) - 1) :
    (1 + aC) ^ 2 / (1 - aC * bC) = MnC := by
  subst ebC eaC eMnC eq
  grind

/-- With the continuous model's pair numbers for each half, the two-half formula for the hole gain gives the continuous model's hole gain for the full width. -/
theorem two_half_hole_gain_eq_continuous_gain (A B w q MpC aC bC : ℝ) (hA : 0 < A) (hB : 0 < B) (hw : 0 < w) (hne : A * q ^ 2 - B ≠ 0)
    (hne1 : A * q - B ≠ 0) (hne2 : 1 - aC * bC ≠ 0) (eq : q = exp ((-(A - B)) * w / 2))
    (eMpC : MpC = (A - B) * q ^ 2 / (A * q ^ 2 - B)) (eaC : aC = (A - B) / (A * q - B) - 1)
    (ebC : bC = (A - B) * q / (A * q - B) - 1) :
    (1 + bC) ^ 2 / (1 - aC * bC) = MpC := by
  subst ebC eaC eMpC eq
  grind

/-- When an electron and a hole each create a pairs on average in a half, the common gain M = (1 + a)/(1 − a) of the layer satisfies (M − 1)/M = 2a/(1 + a). -/
theorem excess_gain_fraction_for_equal_pair_numbers (a : ℝ) (ha : 0 < a) (hne : (1 + a) / (1 - a) ≠ 0) (hne1 : 1 - a ≠ 0) :
    ((1 + a) / (1 - a) - 1) / ((1 + a) / (1 - a)) = 2 * a / (1 + a) := by
  field_simp
  ring

end ElectronAndHoleGainsOfAn
